import Mathlib

/-!
# Marker position and growth of a silicide layer between a metal and silicon

A planar silicide layer with a metal and b silicon atoms per formula unit, of volume Om, grows isothermally from zero thickness. An inert marker sits at the original interface. Composition and mobilities are constant, no lattice planes appear or vanish inside the layer, and both interfaces are in local equilibrium.

DM and DS are kBT times the intrinsic mobilities of metal and silicon; q is the Gibbs energy released per formula unit, divided by kBT. At distance x from the metal in a layer of thickness ell, the metal's chemical potential relative to pure metal, divided by kBT, is −(q/a)·x/ell. At time t the total thickness is Lt = √(2·Kp·t), with Kp = q·(DM/a + DS/b). LSt = Lt·b·DM/(b·DM + a·DS) is the thickness between marker and silicon, and LMt = Lt·a·DS/(b·DM + a·DS) that between marker and metal.
-/

open Real

namespace MarkerPositionAndGrowthOfA

/-- With metal concentration a/Om and a chemical potential that drops linearly by q/a (in units of kBT) across the thickness ell, the metal flux toward the silicon is DM·q/(Om·ell). -/
theorem metal_flux_of_linear_potential_drop (x a DM Om q ell : ℝ) (hx : 0 < x) (ha : 0 < a) (hDM : 0 < DM) (hOm : 0 < Om)
    (hq : 0 < q) (hell : 0 < ell) :
    (-(a / Om)) * DM * deriv (fun x ↦ (-(q / a)) * x / ell) x = DM * q / (Om * ell) := by
  have hder : HasDerivAt (fun x ↦ (-(q / a)) * x / ell) _ x :=
    ((hasDerivAt_id' _).const_mul (-(q / a))).div_const ell
  rw [hder.deriv]
  field_simp

/-- For t > 0, the silicon-side thickness √(2·Kp·t)·b·DM/(b·DM + a·DS) has the time derivative q·DM/(a·Lt). -/
theorem silicon_side_growth_rate (a b DM DS q t Kp Lt : ℝ) (ha : 0 < a) (hb : 0 < b) (hDM : 0 < DM) (hDS : 0 < DS)
    (hq : 0 < q) (ht : 0 < t) (eKp : Kp = q * (DM / a + DS / b)) (eLt : Lt = √(2 * Kp * t)) :
    deriv (fun t ↦ √(2 * (q * (DM / a + DS / b)) * t) * b * DM / (b * DM + a * DS)) t = q * DM / (a * Lt) := by
  subst eLt eKp
  have hder : HasDerivAt (fun t ↦ √(2 * (q * (DM / a + DS / b)) * t) * b * DM / (b * DM + a * DS)) _ t :=
    (((((hasDerivAt_id' _).const_mul (2 * (q * (DM / a + DS / b)))).sqrt (by positivity)).mul_const b).mul_const DM).div_const (b * DM + a * DS)
  rw [hder.deriv]
  field_simp

/-- For t > 0, the metal-side thickness √(2·Kp·t)·a·DS/(b·DM + a·DS) has the time derivative q·DS/(b·Lt). -/
theorem metal_side_growth_rate (a b DM DS q t Kp Lt : ℝ) (ha : 0 < a) (hb : 0 < b) (hDM : 0 < DM) (hDS : 0 < DS)
    (hq : 0 < q) (ht : 0 < t) (eKp : Kp = q * (DM / a + DS / b)) (eLt : Lt = √(2 * Kp * t)) :
    deriv (fun t ↦ √(2 * (q * (DM / a + DS / b)) * t) * a * DS / (b * DM + a * DS)) t = q * DS / (b * Lt) := by
  subst eLt eKp
  have hder : HasDerivAt (fun t ↦ √(2 * (q * (DM / a + DS / b)) * t) * a * DS / (b * DM + a * DS)) _ t :=
    (((((hasDerivAt_id' _).const_mul (2 * (q * (DM / a + DS / b)))).sqrt (by positivity)).mul_const a).mul_const DS).div_const (b * DM + a * DS)
  rw [hder.deriv]
  field_simp

/-- The thicknesses LSt and LMt on the two sides of the marker add up to the total thickness Lt. -/
theorem side_thicknesses_sum_to_total (a b DM DS q t Kp Lt LMt LSt : ℝ) (ha : 0 < a) (hb : 0 < b) (hDM : 0 < DM) (hDS : 0 < DS)
    (hq : 0 < q) (ht : 0 < t) (eKp : Kp = q * (DM / a + DS / b)) (eLt : Lt = √(2 * Kp * t))
    (eLMt : LMt = Lt * a * DS / (b * DM + a * DS))
    (eLSt : LSt = Lt * b * DM / (b * DM + a * DS)) :
    LSt + LMt = Lt := by
  subst eLSt eLMt eLt eKp
  field_simp

/-- The silicon-side growth rate q·DM/(a·Lt) divided by the metal-side growth rate q·DS/(b·Lt) equals b·DM/(a·DS), independent of the driving energy q and the time t. -/
theorem ratio_of_side_growth_rates (a b DM DS q t Kp Lt : ℝ) (ha : 0 < a) (hb : 0 < b) (hDM : 0 < DM) (hDS : 0 < DS)
    (hq : 0 < q) (ht : 0 < t) (eKp : Kp = q * (DM / a + DS / b)) (eLt : Lt = √(2 * Kp * t)) :
    q * DM / (a * Lt) / (q * DS / (b * Lt)) = b * DM / (a * DS) := by
  subst eLt eKp
  field_simp

end MarkerPositionAndGrowthOfA
